import Mathlib

/-!
# Thermal switching of a magnetic tunnel junction during a read: zero-current balance and the cost of noise

A single-domain free layer with perpendicular anisotropy obeys the Gilbert equation with a damping-like spin torque and isotropic Gaussian white noise. Its polar angle is θ, and z = cos θ. The read current is a fraction i of the critical current.

Here d is the zero-current barrier Δ in units of k_BT, u is the relaxation time t_D, and Dn = 1/(2du) is the diffusion constant (each noise component has correlation 2·Dn·δ(s − s′) in time s). A density ρ(z) carries the flux (1 − z²)[(z − i)ρ/u − Dn·∂ρ/∂z].

The symbol v is the angular velocity, the time derivative of θ, and b = sin θ (cos θ − i), so the noise-free drift of θ is −b/u. Moving at velocity v requires the meridional noise η = v + b/u. A noise history has weight exp(−S), where the cost S is the time integral of η²/(4Dn).
-/

open Real

namespace ThermalSwitchingOfAMagneticTunnel

/-- For positive z, d and u, with Dn = 1/(2du), the Boltzmann density ρ = exp(dz²) satisfies Dn·∂ρ/∂z = zρ/u: the diffusion and drift terms of the zero-current flux balance. -/
theorem boltzmann_density_balances_drift_and_diffusion (z d u Dn : ℝ) (hz : 0 < z) (hd : 0 < d) (hu : 0 < u) (eDn : Dn = 1 / (2 * d * u)) :
    Dn * deriv (fun z ↦ exp (d * z ^ 2)) z = z * exp (d * z ^ 2) / u := by
  subst eDn
  have hder : HasDerivAt (fun z ↦ exp (d * z ^ 2)) _ z :=
    (((hasDerivAt_id' _).fun_pow 2).const_mul d).exp
  rw [hder.deriv]
  field_simp
  ring

/-- For positive d, u, b and v, with Dn = 1/(2du), the noise cost per unit time (v + b/u)²/(4Dn) equals the square term d(uv − b)²/(2u) plus the term 2dbv, which is linear in the angular velocity. -/
theorem noise_cost_rate_eq_square_plus_cross_term (d u b v Dn : ℝ) (hd : 0 < d) (hu : 0 < u) (hb : 0 < b) (hv : 0 < v)
    (eDn : Dn = 1 / (2 * d * u)) :
    (v + b / u) ^ 2 / (4 * Dn) = d * (u * v - b) ^ 2 / (2 * u) + 2 * d * b * v := by
  subst eDn
  field_simp
  ring

end ThermalSwitchingOfAMagneticTunnel
